import Mathlib

/-!
# Thermopower and electronic heat conduction in a parabolic band

Carriers of charge q occupy one isotropic parabolic band; q is taken positive here, as for holes. The state is steady, without magnetic field or phonon drag, and the Boltzmann equation is solved to first order in the gradients with a relaxation time τ(E). The temperature is ts. The symbols k0s, k1s and k2s are the integrals over the carrier energy E of (v²τg/3)·(E − μ)ⁿ·(−∂f₀/∂E) for n = 0, 1, 2, with speed v, density of states per volume g, chemical potential μ and equilibrium occupation f₀. E and μ are counted from the band edge. With the effective field 𝓔, which is −1/q times the gradient of the electrochemical potential, the electric current density is q²·k0s·𝓔 − (q·k1s/ts)·∇T and the heat current density is q·k1s·𝓔 − (k2s/ts)·∇T.
-/

open Real

namespace ThermopowerAndElectronicHeatConductionIn

/-- If the effective field per unit temperature gradient is k1s/(q·ts·k0s), the electric currents driven by the field and by the temperature gradient cancel. -/
theorem electric_current_vanishes_at_thermopower_field (q k0s k1s ts : ℝ) (hq : 0 < q) (hk0s : 0 < k0s) (hk1s : 0 < k1s) (hts : 0 < ts) :
    q ^ 2 * k0s * (k1s / (q * ts * k0s)) - q * k1s / ts = 0 := by
  field_simp
  ring

/-- If the effective field per unit temperature gradient is k1s/(q·ts·k0s), the heat current per unit temperature gradient is −(k2s − k1s²/k0s)/ts. -/
theorem heat_current_at_thermopower_field (q k0s k1s k2s ts : ℝ) (hq : 0 < q) (hk0s : 0 < k0s) (hk1s : 0 < k1s) (hk2s : 0 < k2s)
    (hts : 0 < ts) :
    q * k1s * (k1s / (q * ts * k0s)) - k2s / ts = (-(k2s - k1s ^ 2 / k0s)) / ts := by
  field_simp
  ring

end ThermopowerAndElectronicHeatConductionIn
